import Mathlib

/-!
# Power gain of a lossless varactor–SQUID parametric amplifier

A varactor–SQUID resonator (resonance frequency ω₀), its inverse inductance modulated with depth β at 2ωᵣ, amplifies reflected signals at ωᵣ+ω. Assume linearity, the rotating-wave approximation and no input at ωᵣ−ω. With energy decay rate k, pump coupling s = βω₀²/(4ωᵣ) and detuning Δ = (ω₀²−ωᵣ²)/(2ωᵣ), put pp = 2s/k, xx = 2ω/k, dd = 2Δ/k.

The phase-preserving power gain, taken as given, is
|r|² = [(2η−δ+xx²)² + 4(xx(1−η)−η·dd)²] / [(δ−xx²)² + 4xx²],
where δ = 1+dd²−pp² is positive for stable operation and η is the external fraction of k. Here η = 1 (lossless), pp > 0, and denominators are assumed nonzero.

Gl is the gain at general xx and dd, Gx on resonance (dd = 0), Gd at band centre (xx = 0), and Gc at xx = dd = 0. Finally gp = (1+pp²)/(1−pp²), which is √Gc for pp < 1.
-/

open Real

namespace PowerGainOfALosslessVaractor

/-- Without loss, the power gain |r|² at any signal offset and detuning equals 1 + 4pp²/[(1 + dd² − pp² − xx²)² + 4xx²]. -/
theorem lossless_gain_eq_one_add_excess (xx dd pp Gl : ℝ) (hpp : 0 < pp)
    (hne : (1 + dd ^ 2 - pp ^ 2 - xx ^ 2) ^ 2 + 4 * xx ^ 2 ≠ 0)
    (eGl : Gl = ((2 * 1 - (1 + dd ^ 2 - pp ^ 2) + xx ^ 2) ^ 2 + 4 * (xx * (1 - 1) - 1 * dd) ^ 2) / ((1 + dd ^ 2 - pp ^ 2 - xx ^ 2) ^ 2 + 4 * xx ^ 2)) :
    Gl = 1 + 4 * pp ^ 2 / ((1 + dd ^ 2 - pp ^ 2 - xx ^ 2) ^ 2 + 4 * xx ^ 2) := by
  subst eGl
  grind

/-- Without loss and at zero detuning, the power gain |r|² equals 1 + 4pp²/[(xx² + (1 − pp)²)(xx² + (1 + pp)²)]. -/
theorem resonant_gain_factored_form (xx pp Gx : ℝ) (hpp : 0 < pp)
    (hne : (xx ^ 2 + (1 - pp) ^ 2) * (xx ^ 2 + (1 + pp) ^ 2) ≠ 0)
    (hne1 : (1 + 0 ^ 2 - pp ^ 2 - xx ^ 2) ^ 2 + 4 * xx ^ 2 ≠ 0)
    (eGx : Gx = 1 + 4 * pp ^ 2 / ((xx ^ 2 + (1 - pp) ^ 2) * (xx ^ 2 + (1 + pp) ^ 2))) :
    ((2 * 1 - (1 + 0 ^ 2 - pp ^ 2) + xx ^ 2) ^ 2 + 4 * (xx * (1 - 1) - 1 * 0) ^ 2) / ((1 + 0 ^ 2 - pp ^ 2 - xx ^ 2) ^ 2 + 4 * xx ^ 2) = Gx := by
  subst eGx
  grind

/-- At band centre and zero detuning, the lossless power gain Gc is the square of gp = (1 + pp²)/(1 − pp²). -/
theorem resonant_centre_gain_eq_square (pp Gc gp : ℝ) (hpp : 0 < pp) (hne : (0 ^ 2 + (1 - pp) ^ 2) * (0 ^ 2 + (1 + pp) ^ 2) ≠ 0)
    (hne1 : 1 - pp ^ 2 ≠ 0)
    (eGc : Gc = 1 + 4 * pp ^ 2 / ((0 ^ 2 + (1 - pp) ^ 2) * (0 ^ 2 + (1 + pp) ^ 2)))
    (egp : gp = (1 + pp ^ 2) / (1 - pp ^ 2)) :
    Gc = gp ^ 2 := by
  subst egp eGc
  grind

/-- Without loss and at detuning dd, the power gain |r|² at band centre equals 1 + 4pp²/(1 − pp² + dd²)². -/
theorem detuned_centre_gain (dd pp Gd : ℝ) (hpp : 0 < pp) (hne : (1 - pp ^ 2 + dd ^ 2) ^ 2 ≠ 0)
    (hne1 : (1 + dd ^ 2 - pp ^ 2 - 0 ^ 2) ^ 2 + 4 * 0 ^ 2 ≠ 0)
    (eGd : Gd = 1 + 4 * pp ^ 2 / (1 - pp ^ 2 + dd ^ 2) ^ 2) :
    ((2 * 1 - (1 + dd ^ 2 - pp ^ 2) + 0 ^ 2) ^ 2 + 4 * (0 * (1 - 1) - 1 * dd) ^ 2) / ((1 + dd ^ 2 - pp ^ 2 - 0 ^ 2) ^ 2 + 4 * 0 ^ 2) = Gd := by
  subst eGd
  grind

/-- At fixed pump strength pp, the excess gain Gd − 1 at band centre equals its zero-detuning value gp² − 1 divided by [1 + (gp + 1)dd²/2]². -/
theorem detuned_excess_gain_from_resonant_gain (dd pp Gd gp : ℝ) (hpp : 0 < pp) (hne : (1 - pp ^ 2 + dd ^ 2) ^ 2 ≠ 0)
    (hne1 : 1 - pp ^ 2 ≠ 0) (hne2 : (1 + (gp + 1) * dd ^ 2 / 2) ^ 2 ≠ 0)
    (eGd : Gd = 1 + 4 * pp ^ 2 / (1 - pp ^ 2 + dd ^ 2) ^ 2)
    (egp : gp = (1 + pp ^ 2) / (1 - pp ^ 2)) :
    Gd - 1 = (gp ^ 2 - 1) / (1 + (gp + 1) * dd ^ 2 / 2) ^ 2 := by
  subst egp eGd
  grind

end PowerGainOfALosslessVaractor
